import Mathlib

/-!
# Saturation of the electromigration lifetime gain from a better cap

Electromigration moves a metal line's atoms along three parallel paths: cap interface, grain boundaries, liner. Temperature and field are uniform and constant, no back stress builds up, and failure occurs at a fixed cathode void volume. The lifetime is inversely proportional to the drift velocity, the field times ac+ag+al. Here ac, ag, al are the respective paths' mobilities (velocity per unit field) times their geometric weights; in the last theorem ag covers both non-cap paths. The cap's flux share before treatment is fs = ac/(ac+ag+al). A treatment multiplies the cap mobility by rs, a second one by r2. Where present, pp multiplies the field and ss the non-cap mobilities. The gain G is the lifetime after treatment divided by that before; its ceiling G∞ = 1/(1−fs) corresponds to an immobile cap path.
-/

open Real

namespace SaturationOfTheElectromigrationLifetimeGain

/-- The ratio of the drift velocities before and after the cap mobility is multiplied by rs equals 1/(1 − fs(1 − rs)), where fs = ac/(ac + ag + al) is the cap share. -/
theorem gain_in_terms_of_cap_share (ac ag al rs : ℝ) (hac : 0 < ac) (hag : 0 < ag) (hal : 0 < al) (hrs : 0 < rs)
    (hne : 1 - ac / (ac + ag + al) * (1 - rs) ≠ 0) :
    (ac + ag + al) / (rs * ac + ag + al) = 1 / (1 - ac / (ac + ag + al) * (1 - rs)) := by
  grind

/-- The derivative of the gain G = 1/(1 − fs(1 − rs)) with respect to rs is −fs/(1 − fs(1 − rs))². -/
theorem derivative_of_gain_in_cap_mobility_factor (fs rs : ℝ) (hfs : 0 < fs) (hrs : 0 < rs) (hne : 1 - fs * (1 - rs) ≠ 0)
    (hne1 : (1 - fs * (1 - rs)) ^ 2 ≠ 0) :
    deriv (fun rs ↦ 1 / (1 - fs * (1 - rs))) rs = (-fs) / (1 - fs * (1 - rs)) ^ 2 := by
  have hder : HasDerivAt (fun rs ↦ 1 / (1 - fs * (1 - rs))) _ rs :=
    (hasDerivAt_const _ 1).fun_div ((((hasDerivAt_id' _).const_sub 1).const_mul fs).const_sub 1) hne
  rw [hder.deriv]
  ring

/-- The ceiling 1/(1 − fs) equals one plus the ratio of the cap's weighted mobility ac to that of the other two paths together, ag + al. -/
theorem gain_ceiling_in_terms_of_weighted_mobilities (ac ag al : ℝ) (hac : 0 < ac) (hag : 0 < ag) (hal : 0 < al)
    (hne : 1 - ac / (ac + ag + al) ≠ 0) :
    1 / (1 - ac / (ac + ag + al)) = 1 + ac / (ag + al) := by
  grind

/-- The inverse gain 1 − fs(1 − rs) minus the cap mobility factor rs equals (1 − fs)(1 − rs). -/
theorem inverse_gain_minus_cap_mobility_factor (fs rs : ℝ) (hfs : 0 < fs) (hrs : 0 < rs) :
    1 - fs * (1 - rs) - rs = (1 - fs) * (1 - rs) := by
  ring

/-- The fraction G/G∞ of the ceiling that is reached equals one minus the cap share after treatment, fs·rs/(1 − fs + fs·rs). -/
theorem fraction_of_ceiling_eq_one_minus_treated_cap_share (fs rs : ℝ) (hfs : 0 < fs) (hrs : 0 < rs) (hne : 1 - fs * (1 - rs) ≠ 0)
    (hne1 : 1 - fs + fs * rs ≠ 0) :
    (1 - fs) / (1 - fs * (1 - rs)) = 1 - fs * rs / (1 - fs + fs * rs) := by
  field_simp
  ring

/-- The logarithmic sensitivity of the gain, −rs times the derivative of ln G with respect to rs, equals the cap share after treatment, fs·rs/(1 − fs + fs·rs). -/
theorem log_sensitivity_of_gain_eq_treated_cap_share (fs rs : ℝ) (hfs : 0 < fs) (hrs : 0 < rs) (hne : 1 - fs * (1 - rs) ≠ 0)
    (hne1 : 1 - fs + fs * rs ≠ 0) :
    (-rs) * deriv (fun rs ↦ log (1 / (1 - fs * (1 - rs)))) rs = fs * rs / (1 - fs + fs * rs) := by
  have hder : HasDerivAt (fun rs ↦ log (1 / (1 - fs * (1 - rs)))) _ rs :=
    ((hasDerivAt_const _ 1).fun_div ((((hasDerivAt_id' _).const_sub 1).const_mul fs).const_sub 1) hne).log (by positivity)
  rw [hder.deriv]
  grind

/-- The gain of a treatment with factor rs, times the gain of a second one with factor r2 on the treated line, equals 1/(1 − fs + fs·rs·r2), the gain of a single treatment with factor rs·r2. -/
theorem two_cap_treatments_act_as_one (fs rs r2 : ℝ) (hfs : 0 < fs) (hrs : 0 < rs) (hr2 : 0 < r2)
    (hne : 1 - fs * rs / (1 - fs + fs * rs) * (1 - r2) ≠ 0) (hne1 : 1 - fs * (1 - rs) ≠ 0)
    (hne2 : 1 - fs + fs * rs ≠ 0) (hne3 : 1 - fs + fs * rs * r2 ≠ 0) :
    1 / (1 - fs * (1 - rs)) / (1 - fs * rs / (1 - fs + fs * rs) * (1 - r2)) = 1 / (1 - fs + fs * rs * r2) := by
  grind

/-- With the grain boundary term left out, the ratio of the drift velocities after and before treatment equals rs plus (1 − rs) times the liner's share al/(ac + al). -/
theorem drift_ratio_without_grain_boundary_term (ac al rs : ℝ) (hac : 0 < ac) (hal : 0 < al) (hrs : 0 < rs) :
    (rs * ac + al) / (ac + al) = rs + (1 - rs) * al / (ac + al) := by
  field_simp
  ring

/-- If the cap mobility is multiplied by rs, the other paths' mobilities by ss and the field by pp, the ratio of the drift velocities before and after is 1/(pp·(fs·rs + (1 − fs)·ss)). Here ag is the weighted mobility of the non-cap paths together, and fs = ac/(ac + ag). -/
theorem gain_with_scaled_field_and_other_paths (ac ag pp ss rs : ℝ) (hac : 0 < ac) (hag : 0 < ag) (hpp : 0 < pp) (hss : 0 < ss)
    (hrs : 0 < rs) (hne : pp * (ac / (ac + ag) * rs + (1 - ac / (ac + ag)) * ss) ≠ 0) :
    (ac + ag) / (pp * (rs * ac + ss * ag)) = 1 / (pp * (ac / (ac + ag) * rs + (1 - ac / (ac + ag)) * ss)) := by
  grind

end SaturationOfTheElectromigrationLifetimeGain
